import Mathlib

/-!
# Ion-assisted metal etching: sensitivity of the rate to the ion and halogen supplies

Independent surface sites of a metal each take up x halogen atoms, one at a time, with probability s per arriving atom. Only then can an ion remove the metal atom with its halogen, exposing a fresh site. The halogen flux J_X and the ion flux J_i are constant, and Y is the number of metal atoms removed per ion on a fully halogenated surface.

A = Y·J_i is the ion supply and B = s·J_X/x is the halogen supply, both positive and counted in metal atoms per unit area and time. In the steady state the waiting times for halogen and for the ion add, so the number of metal atoms leaving per unit area and time is r = AB/(A + B). The theorems take this rate law as given.
-/

open Real

namespace IonAssistedMetalEtchingSensitivityOf

/-- At fixed halogen supply B, the logarithmic sensitivity (A/r)·∂r/∂A of the metal removal rate r = AB/(A + B) to the ion supply A equals B/(A + B). -/
theorem log_sensitivity_to_ion_supply (A B r : ℝ) (hA : 0 < A) (hB : 0 < B) (er : r = A * B / (A + B)) :
    A * deriv (fun A ↦ A * B / (A + B)) A / r = B / (A + B) := by
  subst er
  have hder : HasDerivAt (fun A ↦ A * B / (A + B)) _ A :=
    ((hasDerivAt_id' _).mul_const B).fun_div ((hasDerivAt_id' _).add_const B) (by positivity)
  rw [hder.deriv]
  field_simp
  ring

/-- At fixed ion supply A, the logarithmic sensitivity (B/r)·∂r/∂B of the metal removal rate r = AB/(A + B) to the halogen supply B equals A/(A + B). -/
theorem log_sensitivity_to_halogen_supply (A B r : ℝ) (hA : 0 < A) (hB : 0 < B) (er : r = A * B / (A + B)) :
    B * deriv (fun B ↦ A * B / (A + B)) B / r = A / (A + B) := by
  subst er
  have hder : HasDerivAt (fun B ↦ A * B / (A + B)) _ B :=
    ((hasDerivAt_id' _).const_mul A).fun_div ((hasDerivAt_id' _).const_add A) (by positivity)
  rw [hder.deriv]
  field_simp
  ring

/-- When the halogen supply equals the ion supply, B = A, the metal removal rate AB/(A + B) is A/2, half of either supply. -/
theorem rate_is_half_supply_at_equal_supplies (A : ℝ) (hA : 0 < A) :
    A * A / (A + A) = A / 2 := by
  field_simp
  ring

end IonAssistedMetalEtchingSensitivityOf
